import Mathlib

/-!
# Stresses and displacement jump of an edge dislocation along the c axis

A straight edge dislocation runs along the c axis of an unbounded hexagonal crystal, described by linear elasticity in plane strain with a given displacement field. In cylindrical coordinates about the line, r is the distance from it and p the azimuthal angle in radians. All lengths, displacements included, are in units of the inner radius r₀. q1 and q2 are the stiffnesses C₁₁ and C₁₂, and kq = (q1² − q2²)/(2·q1) is the edge stiffness. Dd is the common prefactor of both displacements, ur is the radial displacement and up the azimuthal one. err and epp are the radial and azimuthal normal strains, and grp is the engineering shear strain in the basal plane.
-/

open Real

namespace StressesAndDisplacementJumpOfAn

/-- For the given displacement field, the radial normal stress q1·err + q2·epp equals −Dd·sin p / r. -/
theorem radial_stress_of_edge_dislocation (r p q1 q2 Dd kq ur epp err : ℝ) (hr : 0 < r) (hp : 0 < p) (hq1 : 0 < q1) (hq2 : 0 < q2)
    (hDd : 0 < Dd) (hne : kq ≠ 0) (hne1 : (q1 ^ 2 - q2 ^ 2) / (2 * q1) ≠ 0)
    (ekq : kq = (q1 ^ 2 - q2 ^ 2) / (2 * q1))
    (eur : ur = Dd * (p * cos p / kq - sin p * log r / (q1 + q2)))
    (eepp : epp = (ur + deriv (fun p ↦ Dd * (cos p * (1 - log r) / (q1 + q2) - (p * sin p + cos p) / ((q1 ^ 2 - q2 ^ 2) / (2 * q1)))) p) / r)
    (eerr : err = deriv (fun r ↦ Dd * (p * cos p / ((q1 ^ 2 - q2 ^ 2) / (2 * q1)) - sin p * log r / (q1 + q2))) r) :
    q1 * err + q2 * epp = (-Dd) * sin p / r := by
  subst eerr eepp eur ekq
  have hder1 : HasDerivAt (fun r ↦ Dd * (p * cos p / ((q1 ^ 2 - q2 ^ 2) / (2 * q1)) - sin p * log r / (q1 + q2))) _ r :=
    (((((hasDerivAt_id' _).log (by positivity)).const_mul (sin p)).div_const (q1 + q2)).const_sub (p * cos p / ((q1 ^ 2 - q2 ^ 2) / (2 * q1)))).const_mul Dd
  have hder2 : HasDerivAt (fun p ↦ Dd * (cos p * (1 - log r) / (q1 + q2) - (p * sin p + cos p) / ((q1 ^ 2 - q2 ^ 2) / (2 * q1)))) _ p :=
    ((((hasDerivAt_id' _).cos.mul_const (1 - log r)).div_const (q1 + q2)).fun_sub ((((hasDerivAt_id' _).fun_mul (hasDerivAt_id' _).sin).fun_add (hasDerivAt_id' _).cos).div_const ((q1 ^ 2 - q2 ^ 2) / (2 * q1)))).const_mul Dd
  rw [hder1.deriv, hder2.deriv]
  field_simp
  ring

/-- For the same displacement field, the azimuthal normal stress q2·err + q1·epp equals −Dd·sin p / r. -/
theorem azimuthal_stress_of_edge_dislocation (r p q1 q2 Dd kq ur epp err : ℝ) (hr : 0 < r) (hp : 0 < p) (hq1 : 0 < q1) (hq2 : 0 < q2)
    (hDd : 0 < Dd) (hne : kq ≠ 0) (hne1 : (q1 ^ 2 - q2 ^ 2) / (2 * q1) ≠ 0)
    (ekq : kq = (q1 ^ 2 - q2 ^ 2) / (2 * q1))
    (eur : ur = Dd * (p * cos p / kq - sin p * log r / (q1 + q2)))
    (eepp : epp = (ur + deriv (fun p ↦ Dd * (cos p * (1 - log r) / (q1 + q2) - (p * sin p + cos p) / ((q1 ^ 2 - q2 ^ 2) / (2 * q1)))) p) / r)
    (eerr : err = deriv (fun r ↦ Dd * (p * cos p / ((q1 ^ 2 - q2 ^ 2) / (2 * q1)) - sin p * log r / (q1 + q2))) r) :
    q2 * err + q1 * epp = (-Dd) * sin p / r := by
  subst eerr eepp eur ekq
  have hder1 : HasDerivAt (fun r ↦ Dd * (p * cos p / ((q1 ^ 2 - q2 ^ 2) / (2 * q1)) - sin p * log r / (q1 + q2))) _ r :=
    (((((hasDerivAt_id' _).log (by positivity)).const_mul (sin p)).div_const (q1 + q2)).const_sub (p * cos p / ((q1 ^ 2 - q2 ^ 2) / (2 * q1)))).const_mul Dd
  have hder2 : HasDerivAt (fun p ↦ Dd * (cos p * (1 - log r) / (q1 + q2) - (p * sin p + cos p) / ((q1 ^ 2 - q2 ^ 2) / (2 * q1)))) _ p :=
    ((((hasDerivAt_id' _).cos.mul_const (1 - log r)).div_const (q1 + q2)).fun_sub ((((hasDerivAt_id' _).fun_mul (hasDerivAt_id' _).sin).fun_add (hasDerivAt_id' _).cos).div_const ((q1 ^ 2 - q2 ^ 2) / (2 * q1)))).const_mul Dd
  rw [hder1.deriv, hder2.deriv]
  field_simp
  ring

/-- The in-plane shear stress, which is the shear stiffness (q1 − q2)/2 times the shear strain grp, equals Dd·cos p / r. -/
theorem shear_stress_of_edge_dislocation (r p q1 q2 Dd kq up grp : ℝ) (hr : 0 < r) (hp : 0 < p) (hq1 : 0 < q1) (hq2 : 0 < q2)
    (hDd : 0 < Dd) (hne : kq ≠ 0) (hne1 : (q1 ^ 2 - q2 ^ 2) / (2 * q1) ≠ 0)
    (ekq : kq = (q1 ^ 2 - q2 ^ 2) / (2 * q1))
    (eup : up = Dd * (cos p * (1 - log r) / (q1 + q2) - (p * sin p + cos p) / kq))
    (egrp : grp = (deriv (fun p ↦ Dd * (p * cos p / ((q1 ^ 2 - q2 ^ 2) / (2 * q1)) - sin p * log r / (q1 + q2))) p - up) / r + deriv (fun r ↦ Dd * (cos p * (1 - log r) / (q1 + q2) - (p * sin p + cos p) / ((q1 ^ 2 - q2 ^ 2) / (2 * q1)))) r) :
    (q1 - q2) / 2 * grp = Dd * cos p / r := by
  subst egrp eup ekq
  have hder1 : HasDerivAt (fun p ↦ Dd * (p * cos p / ((q1 ^ 2 - q2 ^ 2) / (2 * q1)) - sin p * log r / (q1 + q2))) _ p :=
    ((((hasDerivAt_id' _).fun_mul (hasDerivAt_id' _).cos).div_const ((q1 ^ 2 - q2 ^ 2) / (2 * q1))).fun_sub (((hasDerivAt_id' _).sin.mul_const (log r)).div_const (q1 + q2))).const_mul Dd
  have hder2 : HasDerivAt (fun r ↦ Dd * (cos p * (1 - log r) / (q1 + q2) - (p * sin p + cos p) / ((q1 ^ 2 - q2 ^ 2) / (2 * q1)))) _ r :=
    ((((((hasDerivAt_id' _).log (by positivity)).const_sub 1).const_mul (cos p)).div_const (q1 + q2)).sub_const ((p * sin p + cos p) / ((q1 ^ 2 - q2 ^ 2) / (2 * q1)))).const_mul Dd
  rw [hder1.deriv, hder2.deriv]
  grind

/-- Between the angles 0 and 2π at fixed distance, the radial displacement changes by 2π·Dd/kq. -/
theorem radial_displacement_jump_over_full_turn (r q1 q2 Dd kq : ℝ) (hr : 0 < r) (hq1 : 0 < q1) (hq2 : 0 < q2) (hDd : 0 < Dd)
    (hne : (q1 ^ 2 - q2 ^ 2) / (2 * q1) ≠ 0) (hne1 : kq ≠ 0)
    (ekq : kq = (q1 ^ 2 - q2 ^ 2) / (2 * q1)) :
    Dd * (2 * π * cos (2 * π) / ((q1 ^ 2 - q2 ^ 2) / (2 * q1)) - sin (2 * π) * log r / (q1 + q2)) - Dd * (0 * cos 0 / ((q1 ^ 2 - q2 ^ 2) / (2 * q1)) - sin 0 * log r / (q1 + q2)) = 2 * π * Dd / kq := by
  subst ekq
  simp
  ring

/-- The azimuthal displacement has the same value at the angles 0 and 2π at fixed distance. -/
theorem azimuthal_displacement_returns_after_full_turn (r q1 q2 Dd : ℝ) (hr : 0 < r) (hq1 : 0 < q1) (hq2 : 0 < q2) (hDd : 0 < Dd)
    (hne : (q1 ^ 2 - q2 ^ 2) / (2 * q1) ≠ 0) :
    Dd * (cos (2 * π) * (1 - log r) / (q1 + q2) - (2 * π * sin (2 * π) + cos (2 * π)) / ((q1 ^ 2 - q2 ^ 2) / (2 * q1))) - Dd * (cos 0 * (1 - log r) / (q1 + q2) - (0 * sin 0 + cos 0) / ((q1 ^ 2 - q2 ^ 2) / (2 * q1))) = 0 := by
  norm_num

end StressesAndDisplacementJumpOfAn
